import Mathlib

/-!
# Photoconductivity with an exponential band tail: trap occupation and local slope

A uniformly illuminated film at temperature T has an exponential conduction-band tail of characteristic temperature T₀ > T; al = T/T₀. Tail states, of total density Ntv, exchange electrons only with the band, obeying detailed balance. Free electrons are nondegenerate, with density nv; x = nv/N_c, where N_c is the band's effective density of states. The depths of a tail state and of the quasi-Fermi level below the mobility edge, divided by kT, are w and z, so x = exp(−z). The trapped electron density is ntv; Pv is the dark density of holes in recombination centres. Neutrality gives the hole density p = Pv + nv + ntv. The steady generation rate is G = b·nv·p, with b constant. With u = d(ln p)/d(ln nv), the photocurrent, proportional to nv, has local logarithmic slope 1/(1+u) against G.
-/

open Real

namespace PhotoconductivityWithAnExponentialBandTail

/-- The occupation f = x/(x + exp(−w)) of a tail state satisfies x(1 − f) = exp(−w)·f: capture equals emission, both rates being divided by N_c times the capture coefficient. -/
theorem steady_occupation_balances_capture_and_emission (x w : ℝ) (hx : 0 < x) (hw : 0 < w) :
    x * (1 - x / (x + exp (-w))) = exp (-w) * x / (x + exp (-w)) := by
  field_simp
  ring

/-- With x = exp(−z), the occupation x/(x + exp(−w)) equals the Fermi function 1/(1 + exp(z − w)) at the quasi-Fermi level of the free electrons. -/
theorem steady_occupation_is_fermi_function (w z : ℝ) (hw : 0 < w) (hz : 0 < z) :
    exp (-z) / (exp (-z) + exp (-w)) = 1 / (1 + exp (z - w)) := by
  simp only [Real.exp_add, Real.exp_sub, Real.exp_neg]
  field_simp

/-- At fixed depth w, the occupation f = x/(x + exp(−w)) satisfies x·∂f/∂x = f(1 − f). -/
theorem occupation_derivative_in_reduced_density (x w : ℝ) (hx : 0 < x) (hw : 0 < w) :
    x * deriv (fun x ↦ x / (x + exp (-w))) x = x / (x + exp (-w)) * (1 - x / (x + exp (-w))) := by
  have hder : HasDerivAt (fun x ↦ x / (x + exp (-w))) _ x :=
    (hasDerivAt_id' _).fun_div ((hasDerivAt_id' _).add_const (exp (-w))) (by positivity)
  rw [hder.deriv]
  field_simp

/-- Subtracting al from (nv + al·ntv − al·Ntv·x/(1 + x))/p, the expression taken as given for d(ln p)/d(ln nv), leaves ((1 − al)·nv − al·Pv − al·Ntv·x/(1 + x))/p, where p = Pv + nv + ntv. -/
theorem hole_density_slope_minus_temperature_ratio (x nv ntv Pv Ntv al : ℝ) (hx : 0 < x) (hnv : 0 < nv) (hntv : 0 < ntv) (hPv : 0 < Pv)
    (hNtv : 0 < Ntv) (hal : 0 < al) :
    (nv + al * ntv - al * Ntv * x / (1 + x)) / (Pv + nv + ntv) - al = ((1 - al) * nv - al * Pv - al * Ntv * x / (1 + x)) / (Pv + nv + ntv) := by
  field_simp
  ring

/-- For the local slope γ_loc = 1/(1 + u) with u > 0, the ratio γ_loc/(1 − γ_loc), which is the apparent tail width in units of kT, equals 1/u. -/
theorem apparent_tail_width_is_inverse_hole_density_slope (u : ℝ) (hu : 0 < u) (hne : 1 - 1 / (1 + u) ≠ 0) :
    1 / (1 + u) / (1 - 1 / (1 + u)) = 1 / u := by
  grind

end PhotoconductivityWithAnExponentialBandTail
